import Mathlib

/-!
# Algebraic steps in the Davis–De–Meindl wire-length distribution

The Davis–De–Meindl distribution estimates wire lengths in a square block of Ls×Ls cells. Each wire joins two cells, and n cells have k·nᵖ terminals (Rent's rule). A set's terminals are the wires leaving it; wAB, wAC, wBC, wAO, wBO, wCO count wires between disjoint cell sets A, B, C and the remainder O.

With Manhattan distance x (in cell pitches) treated as continuous, the density of cell pairs is Mc1 = x³/3−2·Ls·x²+2·Ls²·x for x≤Ls (short branch) and (2·Ls−x)³/3 for Ls≤x≤2·Ls (long branch). The wire density is proportional to this times x^(2p−4), the long-distance form of the wire weight per pair.

In the pair-weight theorem, s is the Rent exponent p. In the partial-fraction theorem, s is the parameter of the moment integral ∫(pair density)·x^(s−4) dx (s=2p for wire counts, s=2p+1 for total length), and Den = s(s−1)(s−2)(s−3).
-/

open Real

namespace AlgebraicStepsInTheDavisDe

/-- For Rent exponent s, the two contributions (s−2)/2 and (s−2)(s−3)/6 to the coefficient of the relative 1/x² correction of the pair weight add up to −s(2−s)/6. -/
theorem pair_weight_correction_coefficient (s : ℝ) (hs : 0 < s) :
    (s - 2) / 2 + (s - 2) * (s - 3) / 6 = (-s) * (2 - s) / 6 := by
  ring

/-- At a distance equal to the side length Ls, the short branch of the pair density has the value Ls³/3. -/
theorem short_branch_value_at_side_length (Ls : ℝ) (hLs : 0 < Ls) :
    Ls ^ 3 / 3 - 2 * Ls * Ls ^ 2 + 2 * Ls ^ 2 * Ls = Ls ^ 3 / 3 := by
  ring

/-- At a distance equal to the side length Ls, the long branch of the pair density has the value Ls³/3. -/
theorem long_branch_value_at_side_length (Ls : ℝ) (hLs : 0 < Ls) :
    (2 * Ls - Ls) ^ 3 / 3 = Ls ^ 3 / 3 := by
  ring

/-- The derivative of the long branch of the pair density with respect to the distance x is −Ls² at x = Ls. -/
theorem long_branch_slope_at_side_length (Ls : ℝ) (hLs : 0 < Ls) :
    deriv (fun x ↦ (2 * Ls - x) ^ 3 / 3) Ls = -Ls ^ 2 := by
  have hder : HasDerivAt (fun x ↦ (2 * Ls - x) ^ 3 / 3) _ Ls :=
    (((hasDerivAt_id' _).const_sub (2 * Ls)).fun_pow 3).div_const 3
  rw [hder.deriv]
  ring

/-- For positive s other than 1, 2 and 3, the partial fractions (1/(s−3) − 3/(s−2) + 3/(s−1) − 1/s)/3, which multiply 2^s·Ls^s in the moment integral, sum to 2/Den. -/
theorem moment_integral_partial_fraction_sum (s Den : ℝ) (hs : 0 < s) (hne : s - 3 ≠ 0) (hne1 : s - 2 ≠ 0) (hne2 : s - 1 ≠ 0)
    (hne3 : Den ≠ 0) (eDen : Den = s * (s - 1) * (s - 2) * (s - 3)) :
    (1 / (s - 3) - 3 / (s - 2) + 3 / (s - 1) - 1 / s) / 3 = 2 / Den := by
  subst eDen
  field_simp
  ring

/-- The short branch Mc1 of the pair density equals 2·Ls²·x times the finite-size factor 1 − x/Ls + x²/(6·Ls²). -/
theorem short_branch_finite_size_factorization (x Ls Mc1 : ℝ) (hx : 0 < x) (hLs : 0 < Ls)
    (eMc1 : Mc1 = x ^ 3 / 3 - 2 * Ls * x ^ 2 + 2 * Ls ^ 2 * x) :
    Mc1 = 2 * Ls ^ 2 * x * (1 - x / Ls + x ^ 2 / (6 * Ls ^ 2)) := by
  subst eMc1
  field_simp
  ring

end AlgebraicStepsInTheDavisDe
